import Mathlib

/-!
# Residence time of a hydrogen atom on a Si–Ge surface

A dilute H atom on a silicon–germanium surface is bound to Si or to Ge. It starts on Si and does not return after desorbing. Four constant positive rates govern it: ks and kg for desorption from Si and Ge, u for transfer from Si to Ge, and w for transfer from Ge to Si.

The variable z > 0 is the Laplace variable conjugate to time, and tr is the average of exp(−z·t) over the desorption time t. The closed form of tr, a geometric sum over Si–Ge–Si round trips, is taken as a premise. The quantity (1 − tr)/z is the Laplace transform of the survival probability, the probability that the atom is still on the surface. The mean residence time, counting both elements, is taken as (kg + u + w)/(ks·kg + ks·w + kg·u). Without transfer it would be 1/ks.
-/

open Real

namespace ResidenceTimeOfAHydrogenAtom

/-- With tr given by the summed round-trip expression and the denominators nonzero, the expression (1 − tr)/z for the Laplace transform of the survival probability equals (z + kg + u + w)/((z + ks + u)(z + kg + w) − u·w). -/
theorem survival_laplace_transform_closed_form (ks kg u w z tr : ℝ) (hks : 0 < ks) (hkg : 0 < kg) (hu : 0 < u) (hw : 0 < w) (hz : 0 < z)
    (hne : 1 - u * w / ((z + ks + u) * (z + kg + w)) ≠ 0)
    (hne1 : (z + ks + u) * (z + kg + w) - u * w ≠ 0)
    (etr : tr = (ks / (z + ks + u) + u * kg / ((z + ks + u) * (z + kg + w))) / (1 - u * w / ((z + ks + u) * (z + kg + w)))) :
    (1 - tr) / z = (z + kg + u + w) / ((z + ks + u) * (z + kg + w) - u * w) := by
  subst etr
  field_simp
  ring

/-- The expression for the mean residence time minus the mean stay on Si without transfer, 1/ks, equals u(ks − kg)/(ks(ks·kg + ks·w + kg·u)). -/
theorem mean_residence_time_shift_due_to_transfer (ks kg u w : ℝ) (hks : 0 < ks) (hkg : 0 < kg) (hu : 0 < u) (hw : 0 < w) :
    (kg + u + w) / (ks * kg + ks * w + kg * u) - 1 / ks = u * (ks - kg) / (ks * (ks * kg + ks * w + kg * u)) := by
  field_simp
  ring

end ResidenceTimeOfAHydrogenAtom
